import Mathlib

/-!
# Light outcoupling from a planar LED film on a mirror

A flat light-emitting film of refractive index n > 1 lies on a flat specular mirror, with air above. In the ray picture, interference is neglected, rays inside the escape cone are not absorbed in the film, and trapped rays are absorbed without re-emission. S is the orientational order parameter of the emitting dipoles, and aS is the mean squared cosine of the angle between dipole and film normal. u is the absolute cosine of the angle between a ray and the normal, and s = 1/n². t = √(2(n − 1)) measures how far the index is above one, and ct is the cosine of the critical angle written in terms of t. The mirror is lossless unless a loss per reflection is stated. T is the fraction of light transmitted at each encounter with the top surface, taken as equal for all rays in the escape cone.
-/

open Real

namespace LightOutcouplingFromAPlanarLed

/-- The derivative of the escaping fraction 1 − √(1 − s) − S·s·√(1 − s)/2 with respect to s is 3(1 − aS)/4 at s = 0. -/
theorem deriv_escaping_fraction_at_zero_inverse_index_sq (S aS : ℝ) (eaS : aS = (2 * S + 1) / 3) :
    deriv (fun s ↦ 1 - √(1 - s) - S * s * √(1 - s) / 2) 0 = 3 * (1 - aS) / 4 := by
  subst eaS
  have hder : HasDerivAt (fun s ↦ 1 - √(1 - s) - S * s * √(1 - s) / 2) _ 0 :=
    ((((hasDerivAt_id' _).const_sub 1).sqrt (by positivity)).const_sub 1).fun_sub ((((hasDerivAt_id' _).const_mul S).fun_mul (((hasDerivAt_id' _).const_sub 1).sqrt (by positivity))).div_const 2)
  rw [hder.deriv]
  ring

/-- The square of ct = t·√(1 + t²/4)/(1 + t²/2) equals 1 − 1/n², with the index written as n = 1 + t²/2. -/
theorem critical_cosine_sq_eq_one_sub_inverse_index_sq (t ct : ℝ) (ht : 0 < t) (ect : ct = t * √(1 + t ^ 2 / 4) / (1 + t ^ 2 / 2)) :
    ct ^ 2 = 1 - 1 / (1 + t ^ 2 / 2) ^ 2 := by
  subst ect
  field_simp
  rw [Real.sq_sqrt (by positivity)]
  ring

/-- If the mirror loses all the light that hits it, the factor (relative to a lossless mirror) that multiplies the escaping fraction is T/2. -/
theorem mirror_factor_at_total_loss (T : ℝ) (hT : 0 < T) (hne : 1 - (1 - 1) * (1 - T) ≠ 0) :
    (2 - 1) / 2 * T / (1 - (1 - 1) * (1 - T)) = T / 2 := by
  ring

/-- If the fraction of light lost at each mirror reflection equals T, the factor (relative to a lossless mirror) that multiplies the escaping fraction is 1/2. -/
theorem mirror_factor_eq_half_at_loss_eq_transmission (T : ℝ) (hT : 0 < T) (hne : 1 - (1 - T) * (1 - T) ≠ 0) :
    (2 - T) / 2 * T / (1 - (1 - T) * (1 - T)) = 1 / 2 := by
  grind

end LightOutcouplingFromAPlanarLed
